import Mathlib

/-!
# Heat balance of a steam electrolyser

A solid-oxide cell at uniform temperature Ts splits steam into H₂ and ½ O₂; the gases are ideal and the state is steady. Js is the molar reaction rate per area, ic the current density. Steam, H₂ and O₂ have chemical potentials gW, gH, gX and molar entropies sW, sH, sX. Oxide ions have electrochemical potentials gOa, gOb at the electrolyte's steam-side and oxygen-side faces and transported entropy sO; electrons have chemical potential gel and transported entropy sel. The steam and oxygen terminals have electric potentials phs, pho. Aa, Ab, Ac are the affinities of steam electrode, electrolyte and oxygen electrode. Fs is Faraday's constant, Rs the gas constant, Qs the fixed reaction quotient. The reaction has Gibbs energy gT, constant heat capacity Cs, and at Tz enthalpy Hz and standard entropy Sz. vs is the voltage, es its reversible value, ps the thermoneutral voltage minus es, rs the constant area-specific resistance.
-/

open Real

namespace HeatBalanceOfASteamElectrolyser

/-- The affinities of the two electrode stages and the electrolyte stage add up to 2·Fs times the cell voltage, minus the reaction Gibbs energy. -/
theorem sum_of_stage_affinities (gW gH gX gOa gOb gel phs pho Fs : ℝ) (hFs : 0 < Fs) :
    gW + 2 * (gel - Fs * phs) - gH - gOa + (gOa - gOb) + (gOb - gX / 2 - 2 * (gel - Fs * pho)) = 2 * Fs * (pho - phs) - (gH + gX / 2 - gW) := by
  ring

/-- The heats released in the three stages add up to the rate times the total affinity, minus the rate times the temperature times the overall reaction entropy. The transported entropies of the electrons and oxide ions cancel. -/
theorem sum_of_stage_heats (Js Ts Aa Ab Ac sW sH sX sel sO : ℝ) (hJs : 0 < Js) (hTs : 0 < Ts) :
    Js * (Aa - Ts * (sH + sO - sW - 2 * sel)) + Js * Ab + Js * (Ac - Ts * (sX / 2 + 2 * sel - sO)) = Js * (Aa + Ab + Ac) - Js * Ts * (sH + sX / 2 - sW) := by
  ring

/-- The reaction Gibbs energy minus Ts times its derivative with respect to temperature, at fixed reaction quotient, equals the reaction enthalpy at Ts. -/
theorem reaction_enthalpy_from_gibbs_energy (Ts Tz Cs Hz Sz Rs Qs gT : ℝ) (hTs : 0 < Ts) (hTz : 0 < Tz) (hCs : 0 < Cs) (hHz : 0 < Hz)
    (hSz : 0 < Sz) (hRs : 0 < Rs) (hQs : 0 < Qs)
    (egT : gT = Hz + Cs * (Ts - Tz) - Ts * (Sz + Cs * log (Ts / Tz)) + Rs * Ts * log Qs) :
    gT - Ts * deriv (fun Ts ↦ Hz + Cs * (Ts - Tz) - Ts * (Sz + Cs * log (Ts / Tz)) + Rs * Ts * log Qs) Ts = Hz + Cs * (Ts - Tz) := by
  subst egT
  have hder : HasDerivAt (fun Ts ↦ Hz + Cs * (Ts - Tz) - Ts * (Sz + Cs * log (Ts / Tz)) + Rs * Ts * log Qs) _ Ts :=
    (((((hasDerivAt_id' _).sub_const Tz).const_mul Cs).const_add Hz).fun_sub ((hasDerivAt_id' _).fun_mul (((((hasDerivAt_id' _).div_const Tz).log (by positivity)).const_mul Cs).const_add Sz))).fun_add (((hasDerivAt_id' _).const_mul Rs).mul_const (log Qs))
  rw [hder.deriv]
  field_simp
  ring

/-- The derivative of the heat demand per area with respect to the cell voltage is the sum of the reversible and thermoneutral voltages minus twice the cell voltage, divided by the area-specific resistance. -/
theorem deriv_heat_demand_wrt_voltage (vs es ps rs : ℝ) (hvs : 0 < vs) (hes : 0 < es) (hps : 0 < ps) (hrs : 0 < rs) :
    deriv (fun vs ↦ (vs - es) * (es + ps - vs) / rs) vs = (2 * es + ps - 2 * vs) / rs := by
  have hder : HasDerivAt (fun vs ↦ (vs - es) * (es + ps - vs) / rs) _ vs :=
    (((hasDerivAt_id' _).sub_const es).fun_mul ((hasDerivAt_id' _).const_sub (es + ps))).div_const rs
  rw [hder.deriv]
  ring

/-- At the voltage midway between the reversible and thermoneutral voltages, the heat demand per area is ps²/(4·rs). -/
theorem heat_demand_at_midpoint_voltage (es ps rs : ℝ) (hes : 0 < es) (hps : 0 < ps) (hrs : 0 < rs) :
    (es + ps / 2 - es) * (es + ps - (es + ps / 2)) / rs = ps ^ 2 / (4 * rs) := by
  ring

/-- The heat demand per area at current density ic, which is reversible heat uptake minus dissipation, equals ps²/(4·rs) minus rs times the square of the difference between ic and ps/(2·rs). -/
theorem heat_demand_complete_square (ps rs ic : ℝ) (hps : 0 < ps) (hrs : 0 < rs) (hic : 0 < ic) :
    ps * ic - rs * ic ^ 2 = ps ^ 2 / (4 * rs) - rs * (ic - ps / (2 * rs)) ^ 2 := by
  field_simp
  ring

end HeatBalanceOfASteamElectrolyser
